import Mathlib

/-!
# RC node on an exponentially decaying supply rail

A constant resistance R joins a supply rail to a node, and a constant capacitance C joins the node to ground. Nothing else draws current from the node, and the capacitor is uncharged at first. At time zero the rail steps from zero to the voltage W and then decays as W·exp(−t/q), where t is the time since the step and q is the decay time of the rail. The time constant of the RC circuit is p = RC, and it differs from q. Voltages are measured from ground. At time t, vs is the node voltage and rs is the ratio of the node voltage to the rail voltage.
-/

open Real

namespace RcNodeOnAnExponentiallyDecaying

/-- The node voltage W/(1 − p/q)·(exp(−t/q) − exp(−t/p)) satisfies the circuit equation: p times its time derivative, plus the node voltage itself, equals the rail voltage. -/
theorem node_voltage_satisfies_circuit_equation (t p q W vs : ℝ) (ht : 0 < t) (hp : 0 < p) (hq : 0 < q) (hW : 0 < W)
    (hne : 1 - p / q ≠ 0) (evs : vs = W / (1 - p / q) * (exp ((-t) / q) - exp ((-t) / p))) :
    p * deriv (fun t ↦ W / (1 - p / q) * (exp ((-t) / q) - exp ((-t) / p))) t + vs = W * exp ((-t) / q) := by
  subst evs
  have hder : HasDerivAt (fun t ↦ W / (1 - p / q) * (exp ((-t) / q) - exp ((-t) / p))) _ t :=
    (((hasDerivAt_id' _).fun_neg.div_const q).exp.fun_sub ((hasDerivAt_id' _).fun_neg.div_const p).exp).const_mul (W / (1 - p / q))
  rw [hder.deriv]
  grind

/-- The expression for the node voltage is zero at time zero. -/
theorem node_voltage_zero_at_time_zero (p q W : ℝ) (hp : 0 < p) (hq : 0 < q) (hW : 0 < W) (hne : 1 - p / q ≠ 0) :
    W / (1 - p / q) * (exp ((-0) / q) - exp ((-0) / p)) = 0 := by
  ring

/-- The ratio of node voltage to rail voltage, (1 − exp(−(1 − p/q)·t/p))/(1 − p/q), has the time derivative (1 − rs)/p + rs/q. -/
theorem deriv_node_to_rail_voltage_ratio (t p q rs : ℝ) (ht : 0 < t) (hp : 0 < p) (hq : 0 < q) (hne : 1 - p / q ≠ 0)
    (ers : rs = (1 - exp ((-(1 - p / q)) * t / p)) / (1 - p / q)) :
    deriv (fun t ↦ (1 - exp ((-(1 - p / q)) * t / p)) / (1 - p / q)) t = (1 - rs) / p + rs / q := by
  subst ers
  have hder : HasDerivAt (fun t ↦ (1 - exp ((-(1 - p / q)) * t / p)) / (1 - p / q)) _ t :=
    ((((hasDerivAt_id' _).const_mul (-(1 - p / q))).div_const p).exp.const_sub 1).div_const (1 - p / q)
  rw [hder.deriv]
  grind

end RcNodeOnAnExponentiallyDecaying
